import Mathlib

/-!
# Sensitivity of a clock buffer's delay to its supply voltage

A clock-buffer stage discharges a constant load C from the supply voltage V to V/2. Assume a step input, a supply steady during the edge, and a constant drive current k(V − Vₜ)^α, with k, the threshold Vₜ and the exponent α independent of V, where 0 < Vₜ < V and 1 ≤ α ≤ 2. The delay is then t = CV/(2k(V − Vₜ)^α). Its sensitivity to the supply is S = d ln t/d ln V = 1 − αV/(V − Vₜ); this expression is the starting point here. With r = Vₜ/V, its magnitude in this range is |S| = α − 1 + αr/(1 − r).

In the theorems, Vs is the supply voltage V, Ws is the threshold voltage Vₜ, als is the exponent α, and xs is the ratio r.
-/

open Real

namespace SensitivityOfAClockBufferS

/-- The expression 1 − αV/(V − Vₜ) for the delay sensitivity equals −(α − 1 + αr/(1 − r)), where r = Vₜ/V is the ratio of threshold to supply voltage. -/
theorem delay_sensitivity_in_terms_of_threshold_ratio (Vs Ws als : ℝ) (hVs : 0 < Vs) (hWs : 0 < Ws) (hals : 0 < als) (hne : Vs - Ws ≠ 0)
    (hne1 : 1 - Ws / Vs ≠ 0) :
    1 - als * Vs / (Vs - Ws) = -(als - 1 + als * (Ws / Vs) / (1 - Ws / Vs)) := by
  field_simp
  ring

/-- At fixed exponent α, the derivative of the sensitivity magnitude α − 1 + αr/(1 − r) with respect to the threshold-to-supply ratio r is α/(1 − r)². -/
theorem deriv_sensitivity_magnitude_wrt_threshold_ratio (xs als : ℝ) (hxs : 0 < xs) (hals : 0 < als) (hne : 1 - xs ≠ 0) (hne1 : (1 - xs) ^ 2 ≠ 0) :
    deriv (fun xs ↦ als - 1 + als * xs / (1 - xs)) xs = als / (1 - xs) ^ 2 := by
  have hder : HasDerivAt (fun xs ↦ als - 1 + als * xs / (1 - xs)) _ xs :=
    (((hasDerivAt_id' _).const_mul als).fun_div ((hasDerivAt_id' _).const_sub 1) hne).const_add (als - 1)
  rw [hder.deriv]
  ring

/-- At fixed threshold-to-supply ratio r, the derivative of the sensitivity magnitude α − 1 + αr/(1 − r) with respect to the exponent α is 1/(1 − r). -/
theorem deriv_sensitivity_magnitude_wrt_exponent (xs als : ℝ) (hxs : 0 < xs) (hals : 0 < als) (hne : 1 - xs ≠ 0) :
    deriv (fun als ↦ als - 1 + als * xs / (1 - xs)) als = 1 / (1 - xs) := by
  have hder : HasDerivAt (fun als ↦ als - 1 + als * xs / (1 - xs)) _ als :=
    ((hasDerivAt_id' _).sub_const 1).fun_add (((hasDerivAt_id' _).mul_const xs).div_const (1 - xs))
  rw [hder.deriv]
  field_simp
  ring

end SensitivityOfAClockBufferS
